import Mathlib

/-!
# Long-time diffusion in a periodic pore space: algebra of the isotropic bound and of permeable barriers

Molecules diffuse with coefficient Dz in the liquid of a periodic medium; D∞ is the long-time coefficient along x.

First, connected pores of porosity ph have reflecting walls. Nn is the mean of kx²/k² weighted by the solid indicator's squared Fourier magnitudes (k≠0); AA = ph(1−ph)Nn. A trial gradient field scaled by lam gives the upper bound Qf on ph·D∞/Dz, which is taken as given; BN = (1−Nn)/(1−ph·Nn).

Second, planes normal to x with spacing a and permeability kap pass the flux kap(pL−pR), where pL, pR are the probability densities on their left and right. A steady solution u has slope sl between planes and rises by jump (also written jw) across each; flux continuity means Dz·sl = kap·jump. Δu is the change of u since a molecule's start, and uL is the value of Δu just left of a plane.
-/

open Real

namespace LongTimeDiffusionInAPeriodic

/-- With AA = ph(1 − ph)Nn, the trial expression Qf, the cell term 1 + lam²·AA minus the solid term (1 − ph + lam·AA)²/(1 − ph), equals ph − 2·lam·AA + lam²·AA(1 − ph·Nn). -/
theorem trial_bound_as_quadratic_in_amplitude (lam ph Nn AA Qf : ℝ) (hph : 0 < ph) (hNn : 0 < Nn) (hne : 1 - ph ≠ 0)
    (eAA : AA = ph * (1 - ph) * Nn)
    (eQf : Qf = 1 + lam ^ 2 * AA - (1 - ph + lam * AA) ^ 2 / (1 - ph)) :
    Qf = ph - 2 * lam * AA + lam ^ 2 * AA * (1 - ph * Nn) := by
  subst eQf eAA
  field_simp
  ring

/-- At lam = 1/(1 − ph·Nn), the cell term minus the solid term of the trial expression equals ph·BN, where BN = (1 − Nn)/(1 − ph·Nn). -/
theorem trial_bound_at_chosen_amplitude (ph Nn BN : ℝ) (hph : 0 < ph) (hNn : 0 < Nn) (hne : 1 - ph * Nn ≠ 0) (hne1 : 1 - ph ≠ 0)
    (eBN : BN = (1 - Nn) / (1 - ph * Nn)) :
    1 + (1 / (1 - ph * Nn)) ^ 2 * (ph * (1 - ph) * Nn) - (1 - ph + 1 / (1 - ph * Nn) * (ph * (1 - ph) * Nn)) ^ 2 / (1 - ph) = ph * BN := by
  subst eBN
  field_simp
  ring

/-- At Nn = 1/3, the function (1 − Nn)/(1 − ph·Nn) takes the value 2/(3 − ph), the expression in the isotropic bound on D∞/Dz. -/
theorem bound_function_at_one_third (ph : ℝ) (hph : 0 < ph) (hne : 1 - ph * (1 / 3) ≠ 0) (hne1 : 3 - ph ≠ 0) :
    (1 - 1 / 3) / (1 - ph * (1 / 3)) = 2 / (3 - ph) := by
  field_simp
  ring

/-- With the slope sl = 1/(1 + Dz/(kap·a)) between barriers and the jump Dz·sl/kap at each, u rises by exactly a over one period, so its mean slope is 1. -/
theorem barrier_slope_and_jump_give_unit_mean_slope (a Dz kap sl jump : ℝ) (ha : 0 < a) (hDz : 0 < Dz) (hkap : 0 < kap)
    (esl : sl = 1 / (1 + Dz / (kap * a))) (ejump : jump = Dz * sl / kap) :
    sl * a + jump = a := by
  subst ejump esl
  field_simp

/-- A barrier's term in d⟨(Δu)²⟩/dt, the flux times the jump of (Δu)² plus the gradient term written with kap·jw in place of Dz·sl, equals kap·jw²·(pL + pR), whatever the value of uL. -/
theorem barrier_term_for_squared_displacement (kap pL pR uL jw : ℝ) (hkap : 0 < kap) :
    kap * (pL - pR) * ((uL + jw) ^ 2 - uL ^ 2) + kap * jw * (2 * pR * (uL + jw) - 2 * pL * uL) = kap * jw ^ 2 * (pL + pR) := by
  ring

/-- With sl = 1/(1 + Dz/(kap·a)) and jump = Dz·sl/kap, the liquid contribution Dz·sl² and the barrier contribution kap·jump²/a to the long-time diffusion coefficient add up to the series form 1/(1/Dz + 1/(kap·a)). -/
theorem liquid_and_barrier_contributions_give_series_law (a Dz kap sl jump : ℝ) (ha : 0 < a) (hDz : 0 < Dz) (hkap : 0 < kap)
    (esl : sl = 1 / (1 + Dz / (kap * a))) (ejump : jump = Dz * sl / kap) :
    Dz * sl ^ 2 + kap * jump ^ 2 / a = 1 / (1 / Dz + 1 / (kap * a)) := by
  subst ejump esl
  field_simp

end LongTimeDiffusionInAPeriodic
